import Mathlib

/-!
# Stress-limited grain growth in a thin film

A linear elastic film bonded to a rigid substrate consists of square columnar grains whose side grows from d0 to d. The loss of grain boundaries puts the film under equal biaxial tension. Here g is the boundary energy per area, v the excess volume per boundary area (a length), M the biaxial modulus, and x = 1/d0 − 1/d. The initial biaxial stress is s0, and it is zero where s0 does not appear. The grain size at which growth stops is dstar.

For a cubic crystal with [111] normal to the film and no stress on the top surface, c11, c12 and c44 are the elastic constants and Ks = c11 + 2 c12. The in-plane strain is ep, each off-diagonal entry of the strain tensor in the cube axes is qs, and the biaxial modulus is Ms.
-/

open Real

namespace StressLimitedGrainGrowthInA

/-- The strain needed to stretch the film from its shortened, detached length back to its original length is v x/(1 − v x). Its derivative with respect to x at x = 0 is v. -/
theorem deriv_strain_at_zero_growth (v : ℝ) (hv : 0 < v) (hne : 1 - v * 0 ≠ 0) :
    deriv (fun x ↦ v * x / (1 - v * x)) 0 = v := by
  have hder : HasDerivAt (fun x ↦ v * x / (1 - v * x)) _ 0 :=
    ((hasDerivAt_id' _).const_mul v).fun_div (((hasDerivAt_id' _).const_mul v).const_sub 1) (by positivity)
  rw [hder.deriv]
  ring

/-- The derivative of the boundary energy plus elastic energy per volume with respect to the grain size d is −2/d² times (g − v σ), where σ = M v (1/d0 − 1/d) is the tensile stress. -/
theorem deriv_total_energy_wrt_grain_size (g v M d d0 : ℝ) (hg : 0 < g) (hv : 0 < v) (hM : 0 < M) (hd : 0 < d) (hd0 : 0 < d0) :
    deriv (fun d ↦ 2 * g / d + M * v ^ 2 * (1 / d0 - 1 / d) ^ 2) d = (-(2 / d ^ 2)) * (g - M * v ^ 2 * (1 / d0 - 1 / d)) := by
  have hder : HasDerivAt (fun d ↦ 2 * g / d + M * v ^ 2 * (1 / d0 - 1 / d) ^ 2) _ d :=
    ((hasDerivAt_const _ (2 * g)).fun_div (hasDerivAt_id' _) (by positivity)).fun_add (((((hasDerivAt_const _ 1).fun_div (hasDerivAt_id' _) (by positivity)).const_sub (1 / d0)).fun_pow 2).const_mul (M * v ^ 2))
  rw [hder.deriv]
  ring

/-- At the grain size dstar given by 1/dstar = 1/d0 − g/(M v²), the tensile stress M v (1/d0 − 1/dstar) equals g/v. -/
theorem stress_at_stopping_grain_size (g v M d0 dstar : ℝ) (hg : 0 < g) (hv : 0 < v) (hM : 0 < M) (hd0 : 0 < d0)
    (hne : 1 / d0 - g / (M * v ^ 2) ≠ 0) (hne1 : dstar ≠ 0)
    (edstar : dstar = 1 / (1 / d0 - g / (M * v ^ 2))) :
    M * v * (1 / d0 - 1 / dstar) = g / v := by
  subst edstar
  field_simp
  ring

/-- For a film with initial stress s0, the derivative of the boundary energy plus elastic energy per volume with respect to x is −2 (g − v σ), where σ = s0 + M v x is the total stress. -/
theorem deriv_total_energy_with_initial_stress (g v M d0 x s0 : ℝ) (hg : 0 < g) (hv : 0 < v) (hM : 0 < M) (hd0 : 0 < d0) (hx : 0 < x) :
    deriv (fun x ↦ 2 * g * (1 / d0 - x) + (s0 + M * v * x) ^ 2 / M) x = (-2) * (g - v * (s0 + M * v * x)) := by
  have hder : HasDerivAt (fun x ↦ 2 * g * (1 / d0 - x) + (s0 + M * v * x) ^ 2 / M) _ x :=
    (((hasDerivAt_id' _).const_sub (1 / d0)).const_mul (2 * g)).fun_add (((((hasDerivAt_id' _).const_mul (M * v)).const_add s0).fun_pow 2).div_const M)
  rw [hder.deriv]
  field_simp
  ring

/-- For a (111) film of a cubic crystal, the elastic energy per volume computed from c11, c12 and c44 equals Ms ep², with the biaxial modulus Ms = 6 c44 Ks/(Ks + 4 c44). -/
theorem cubic_elastic_energy_eq_biaxial_energy_111 (ep c11 c12 c44 Ks Ms qs : ℝ) (hep : 0 < ep) (hc11 : 0 < c11) (hc12 : 0 < c12)
    (hc44 : 0 < c44) (eKs : Ks = c11 + 2 * c12) (eMs : Ms = 6 * c44 * Ks / (Ks + 4 * c44))
    (eqs : qs = (-Ks) * ep / (Ks + 4 * c44)) :
    3 * c11 * (ep + qs) ^ 2 / 2 + 3 * c12 * (ep + qs) ^ 2 + 6 * c44 * qs ^ 2 = Ms * ep ^ 2 := by
  subst eqs eMs eKs
  field_simp
  ring

end StressLimitedGrainGrowthInA
